import Mathlib

/-!
# Phonon structure factors of a two-atom crystal for in-phase and antiphase scattering

Neutrons scatter coherently from a harmonic crystal with two atoms per cell, creating or absorbing one phonon of wavevector q → 0 near a reciprocal-lattice vector G. The atoms have positive real scattering lengths b1 and b2 and masses A and B. The unit vector ê gives the line along which they move, and d is the position of atom 2 relative to atom 1. Debye–Waller factors are set to 1.

With p = exp(iG·d), the squared structure factors divided by (G·ê)² are taken to be |b1 + p·b2|²/(A + B) for the acoustic mode and (A·B/(A + B))·|b1/A − p·b2/B|² for the optic mode. The theorems compare p = +1 (the atoms scatter in phase at G) with p = −1 (in antiphase).
-/

open Real

namespace PhononStructureFactorsOfATwo

/-- The squared acoustic structure factor, divided by (G·ê)², is larger for in-phase than for antiphase scattering by 4·b1·b2/(A + B). -/
theorem acoustic_in_phase_sub_antiphase (b1 b2 A B : ℝ) (hb1 : 0 < b1) (hb2 : 0 < b2) (hA : 0 < A) (hB : 0 < B) :
    (b1 + b2) ^ 2 / (A + B) - (b1 - b2) ^ 2 / (A + B) = 4 * b1 * b2 / (A + B) := by
  ring

/-- The squared optic structure factor, divided by (G·ê)², is larger for antiphase than for in-phase scattering by 4·b1·b2/(A + B). -/
theorem optic_antiphase_sub_in_phase (b1 b2 A B : ℝ) (hb1 : 0 < b1) (hb2 : 0 < b2) (hA : 0 < A) (hB : 0 < B) :
    A * B / (A + B) * ((b1 / A + b2 / B) ^ 2 - (b1 / A - b2 / B) ^ 2) = 4 * b1 * b2 / (A + B) := by
  field_simp
  ring

end PhononStructureFactorsOfATwo
